import Mathlib

/-!
# Emission cross-section of a laser transition from its spontaneous emission

An emitter in a transparent, isotropic host emits spontaneously at equal rates into all modes of a given frequency; stimulated emission is proportional to the photon number. At frequency nu (cycles per second) the refractive index is modelled as nn = n0 + b·nu², with group index ng = nn + nu·dn/dnu. cl is the vacuum speed of light. Md, or md, is the number of modes per volume and frequency interval.

A21 is the spontaneous photon rate per excited emitter, and B21 and B12 are the Einstein coefficients of stimulated emission and absorption. d1 and d2 are the degeneracies of the lower and upper level, Ep is the photon energy, and y is Ep divided by k_B·T. gs is the line shape at nu, normalised by photon number. D is the full width at half maximum, in frequency, of a Lorentzian line.
-/

open Real

namespace EmissionCrossSectionOfALaser

/-- The number of modes per volume below frequency nu, k³/(3π²) with k = 2π·n·nu/cl, has the derivative 8π·nn²·ng·nu²/cl³ with respect to nu. The index n varies with frequency as n0 + b·nu². -/
theorem mode_density_from_mode_count (nu n0 b cl nn ng Md : ℝ) (hnu : 0 < nu) (hn0 : 0 < n0) (hb : 0 < b) (hcl : 0 < cl)
    (enn : nn = n0 + b * nu ^ 2) (eng : ng = nn + nu * deriv (fun nu ↦ n0 + b * nu ^ 2) nu)
    (eMd : Md = 8 * π * nn ^ 2 * ng * nu ^ 2 / cl ^ 3) :
    deriv (fun nu ↦ (2 * π * (n0 + b * nu ^ 2) * nu / cl) ^ 3 / (3 * π ^ 2)) nu = Md := by
  subst eMd eng enn
  have hder1 : HasDerivAt (fun nu ↦ (2 * π * (n0 + b * nu ^ 2) * nu / cl) ^ 3 / (3 * π ^ 2)) _ nu :=
    ((((((((hasDerivAt_id' _).fun_pow 2).const_mul b).const_add n0).const_mul (2 * π)).fun_mul (hasDerivAt_id' _)).div_const cl).fun_pow 3).div_const (3 * π ^ 2)
  have hder2 : HasDerivAt (fun nu ↦ n0 + b * nu ^ 2) _ nu :=
    (((hasDerivAt_id' _).fun_pow 2).const_mul b).const_add n0
  rw [hder1.deriv, hder2.deriv]
  grind

/-- For the index n0 + b·nu², the group velocity 2π/(dk/dnu) equals cl/ng. -/
theorem group_velocity_eq_light_speed_div_group_index (nu n0 b cl nn ng : ℝ) (hnu : 0 < nu) (hn0 : 0 < n0) (hb : 0 < b) (hcl : 0 < cl)
    (hne : deriv (fun nu ↦ 2 * π * (n0 + b * nu ^ 2) * nu / cl) nu ≠ 0) (hne1 : ng ≠ 0)
    (enn : nn = n0 + b * nu ^ 2) (eng : ng = nn + nu * deriv (fun nu ↦ n0 + b * nu ^ 2) nu) :
    2 * π / deriv (fun nu ↦ 2 * π * (n0 + b * nu ^ 2) * nu / cl) nu = cl / ng := by
  subst eng enn
  have hder1 : HasDerivAt (fun nu ↦ 2 * π * (n0 + b * nu ^ 2) * nu / cl) _ nu :=
    ((((((hasDerivAt_id' _).fun_pow 2).const_mul b).const_add n0).const_mul (2 * π)).fun_mul (hasDerivAt_id' _)).div_const cl
  have hder2 : HasDerivAt (fun nu ↦ n0 + b * nu ^ 2) _ nu :=
    (((hasDerivAt_id' _).fun_pow 2).const_mul b).const_add n0
  rw [hder1.deriv, hder2.deriv]
  field_simp
  ring

/-- With B21 = A21/(md·Ep) and d1·B12 = d2·B21, the expression for the radiation energy per volume and frequency interval that follows from the balance of upward and downward rates equals Planck's form md·Ep/(exp(y) − 1). -/
theorem einstein_relations_give_planck_spectrum (A21 Ep md d1 d2 y B21 B12 : ℝ) (hA21 : 0 < A21) (hEp : 0 < Ep) (hmd : 0 < md)
    (hd1 : 0 < d1) (hd2 : 0 < d2) (hy : 0 < y) (hne : B12 * (d1 / d2) * exp y - B21 ≠ 0)
    (hne1 : exp y - 1 ≠ 0) (eB21 : B21 = A21 / (md * Ep)) (eB12 : B12 = B21 * d2 / d1) :
    A21 / (B12 * (d1 / d2) * exp y - B21) = md * Ep / (exp y - 1) := by
  subst eB12 eB21
  field_simp

/-- The emission cross-section A21·gs/(Md·v_g), with group velocity v_g = cl/ng, equals λ²·A21·gs/(8π·nn²), where λ = cl/nu is the vacuum wavelength. -/
theorem emission_cross_section_from_mode_density (nu n0 b cl A21 gs nn ng Md : ℝ) (hnu : 0 < nu) (hn0 : 0 < n0) (hb : 0 < b)
    (hcl : 0 < cl) (hA21 : 0 < A21) (hgs : 0 < gs) (hne : Md * cl / ng ≠ 0) (hne1 : ng ≠ 0)
    (enn : nn = n0 + b * nu ^ 2) (eng : ng = nn + nu * deriv (fun nu ↦ n0 + b * nu ^ 2) nu)
    (eMd : Md = 8 * π * nn ^ 2 * ng * nu ^ 2 / cl ^ 3) :
    A21 * gs / (Md * cl / ng) = (cl / nu) ^ 2 * A21 * gs / (8 * π * nn ^ 2) := by
  subst eMd eng enn
  have hder : HasDerivAt (fun nu ↦ n0 + b * nu ^ 2) _ nu :=
    (((hasDerivAt_id' _).fun_pow 2).const_mul b).const_add n0
  rw [hder.deriv]
  field_simp

/-- At a distance D/2 from the line centre, the Lorentzian line shape has half its value at the centre. -/
theorem lorentzian_half_maximum_at_half_width (D : ℝ) (hD : 0 < D) (hne : 0 ^ 2 + (D / 2) ^ 2 ≠ 0) :
    D / (2 * π) / ((D / 2) ^ 2 + (D / 2) ^ 2) = D / (2 * π) / (0 ^ 2 + (D / 2) ^ 2) / 2 := by
  ring

/-- With the central value of a Lorentzian as the line shape, the cross-section formula λ²·A21·g/(8π·nn²) gives λ²·A21/(4π²·nn²·D). Here nu is the frequency of the line centre and λ = cl/nu its vacuum wavelength. -/
theorem lorentzian_cross_section_at_line_centre (nu n0 b cl A21 D nn : ℝ) (hnu : 0 < nu) (hn0 : 0 < n0) (hb : 0 < b) (hcl : 0 < cl)
    (hA21 : 0 < A21) (hD : 0 < D) (hne : 0 ^ 2 + (D / 2) ^ 2 ≠ 0)
    (enn : nn = n0 + b * nu ^ 2) :
    (cl / nu) ^ 2 * A21 * (D / (2 * π) / (0 ^ 2 + (D / 2) ^ 2)) / (8 * π * nn ^ 2) = (cl / nu) ^ 2 * A21 / (4 * π ^ 2 * nn ^ 2 * D) := by
  subst enn
  field_simp
  ring

end EmissionCrossSectionOfALaser
